import Mathlib

/-!
# Mixing weights of a double hybrid functional from the bond energy of CO

A double hybrid mixes exact exchange (weight a_x) and MP2 correlation (weight a_c) into a semilocal functional. S1, H1, P1, D1 are CO bond energies at one bond length, on common orbitals: fully semilocal, exact exchange with semilocal correlation, semilocal exchange with MP2 correlation, and double hybrid. S2, H2, P2, D2 belong to a second length. At each length, D−S = a_x(H−S) + a_c(P−S). Js is the determinant of these two equations, and acs their solution for a_c by Cramer's rule.

The factor lam scales the electron repulsion and equals a_x. Ec and Em are the magnitudes of the semilocal and MP2 correlation energies. For the density uniformly scaled by 1/lam, the correlation energy's magnitude is modelled as (1−lam)·Em + lam·Ec.

Under the alternative relation a_c = a_x², x denotes a_x. Xs and Cs stand for H−S and P−S at one length.
-/

open Real

namespace MixingWeightsOfADoubleHybrid

/-- For a nonzero determinant Js, the derivative of the MP2 weight given by Cramer's rule with respect to the bond energy P1, with the other seven bond energies fixed, is acs·(H2 − S2)/Js. -/
theorem mp2_weight_derivative_wrt_mp2_bond_energy (S1 H1 P1 D1 S2 H2 P2 D2 Js acs : ℝ) (hne : Js ≠ 0)
    (hne1 : (H1 - S1) * (P2 - S2) - (P1 - S1) * (H2 - S2) ≠ 0)
    (eJs : Js = (H1 - S1) * (P2 - S2) - (P1 - S1) * (H2 - S2))
    (eacs : acs = ((H1 - S1) * (D2 - S2) - (H2 - S2) * (D1 - S1)) / Js) :
    deriv (fun P1 ↦ ((H1 - S1) * (D2 - S2) - (H2 - S2) * (D1 - S1)) / ((H1 - S1) * (P2 - S2) - (P1 - S1) * (H2 - S2))) P1 = acs * (H2 - S2) / Js := by
  subst eacs eJs
  have hder : HasDerivAt (fun P1 ↦ ((H1 - S1) * (D2 - S2) - (H2 - S2) * (D1 - S1)) / ((H1 - S1) * (P2 - S2) - (P1 - S1) * (H2 - S2))) _ P1 :=
    (hasDerivAt_const _ ((H1 - S1) * (D2 - S2) - (H2 - S2) * (D1 - S1))).fun_div ((((hasDerivAt_id' _).sub_const S1).mul_const (H2 - S2)).const_sub ((H1 - S1) * (P2 - S2))) hne1
  rw [hder.deriv]
  field_simp
  ring

/-- For positive Ec, Em and lam, the correlation part of the double hybrid with the linear model for the scaled density, Ec − lam²·((1 − lam)·Em + lam·Ec) + lam²·Em, equals a mixture with semilocal weight 1 − lam³ and MP2 weight lam³. -/
theorem linear_interpolation_gives_cubic_mp2_weight (Ec Em lam : ℝ) (hEc : 0 < Ec) (hEm : 0 < Em) (hlam : 0 < lam) :
    Ec - lam ^ 2 * ((1 - lam) * Em + lam * Ec) + lam ^ 2 * Em = (1 - lam ^ 3) * Ec + lam ^ 3 * Em := by
  ring

/-- For positive x, Xs and Cs, the bond energy shift Xs·x + Cs·x² under the quadratic relation equals Cs·(x + Xs/(2·Cs))² − Xs²/(4·Cs). -/
theorem quadratic_relation_bond_energy_shift_completed_square (x Xs Cs : ℝ) (hx : 0 < x) (hXs : 0 < Xs) (hCs : 0 < Cs) :
    Xs * x + Cs * x ^ 2 = Cs * (x + Xs / (2 * Cs)) ^ 2 - Xs ^ 2 / (4 * Cs) := by
  field_simp
  ring

end MixingWeightsOfADoubleHybrid
